import Mathlib

/-!
# Steady temperature profiles of a current-heated microbridge vanish at the anchor

A uniform metal beam of length Ls, cross-section A and thermal conductivity ks carries a constant current density J. Its temperature rise T above the anchors and surrounding gas is uniform over each cross-section. The resistivity is r₀(1 + bT), and the gas removes power GT per unit length; radiation and deformation are omitted. With x measured from the midpoint, the anchors lie at x = ±Ls/2.

Let src = r₀J² be the Joule heating per unit volume at T = 0, and m² = (G/A − r₀bJ²)/ks. The steady heat equation is T″ − m²T = −src/ks, with primes denoting x-derivatives and T = 0 at the anchors.

For m² > 0, with ms = √(m²), the profile is T(x) = src/(ks·ms²)·[1 − cosh(ms·x)/cosh(ms·Ls/2)]. For m² < 0, with qs = √(−m²), it is T(x) = src/(ks·qs²)·[cos(qs·x)/cos(qs·Ls/2) − 1].
-/

open Real

namespace SteadyTemperatureProfilesOfACurrent

/-- The hyperbolic profile gives zero temperature rise at the anchor x = Ls/2. -/
theorem hyperbolic_profile_vanishes_at_anchor (Ls ks ms src : ℝ) (hLs : 0 < Ls) (hks : 0 < ks) (hms : 0 < ms) (hsrc : 0 < src) :
    src / (ks * ms ^ 2) * (1 - cosh (ms * (Ls / 2)) / cosh (ms * Ls / 2)) = 0 := by
  field_simp
  ring

/-- The trigonometric profile gives zero temperature rise at the anchor x = Ls/2, provided cos(qs·Ls/2) ≠ 0. -/
theorem trigonometric_profile_vanishes_at_anchor (Ls ks qs src : ℝ) (hLs : 0 < Ls) (hks : 0 < ks) (hqs : 0 < qs) (hsrc : 0 < src)
    (hne : cos (qs * Ls / 2) ≠ 0) :
    src / (ks * qs ^ 2) * (cos (qs * (Ls / 2)) / cos (qs * Ls / 2) - 1) = 0 := by
  field_simp
  ring

end SteadyTemperatureProfilesOfACurrent
